# The strong-orthogonality projector of F12 theory and its resolved forms

In an explicitly correlated (F12) calculation, a correlation factor $f_{12}$, a function of the distance $r_{12}$ between electrons 1 and 2, multiplies a product $|ij\rangle$ of occupied orbitals $i$ and $j$. The result is then projected, giving $Q f_{12}|ij\rangle$. More than one choice of the projector $Q$ is in use. The one treated here removes every component in which an electron sits in an occupied orbital, and every component that products of two virtual orbitals already describe. To evaluate a matrix element such as $\langle kl|f_{12}\,Q\,r_{12}^{-1}|ij\rangle$, with $k,l$ also occupied, $Q$ is rewritten as the unit operator minus pair projectors. The unit term is a two-electron integral over $f_{12}/r_{12}$, and each pair projector, once resolved in orbitals, gives a sum of products of two-electron integrals. The rewriting is an exact algebraic identity, while resolving the space outside the orbital basis in a finite auxiliary set is a separate approximation that the identity does not address.

## The claim

Let $O_i$ and $V_i$, for $i=1,2$, be the projectors on the occupied and on the virtual orbitals of electron $i$. They are taken as elements of a ring, not necessarily commutative, with

$$O_i^2=O_i,\qquad V_i^2=V_i,\qquad O_iV_i=V_iO_i=0,$$

and with each of $O_1,V_1$ commuting with each of $O_2,V_2$. Define the orbital-basis projectors $P_i=O_i+V_i$, the virtual-pair projector $W=V_1V_2$, and

$$Q=(1-O_1)(1-O_2)(1-W).$$

Then $Q^2=Q$, $\;QP_1P_2=P_1P_2Q=0$, and

$$Q=1-P_1P_2-O_1(1-P_2)-(1-P_1)O_2 .$$

## Derivation

First, $P_i^2=O_i^2+O_iV_i+V_iO_i+V_i^2=O_i+V_i=P_i$.

The occupied projectors annihilate $W$ from both sides. Using $V_1V_2=V_2V_1$ where needed,

$$O_1W=(O_1V_1)V_2=0,\quad O_2W=(O_2V_2)V_1=0,\quad WO_1=V_2(V_1O_1)=0,\quad WO_2=V_1(V_2O_2)=0 .$$

Multiplying out the definition gives

$$Q=1-O_1-O_2+O_1O_2-W+O_1W+O_2W-O_1O_2W ,$$

and the last three terms vanish, so that

$$Q=1-O_1-O_2+O_1O_2-W. \tag{1}$$

Next, $W^2=V_1(V_2V_1)V_2=V_1^2V_2^2=W$, and $O_1O_2O_1=O_1O_1O_2=O_1O_2$, $\;O_2O_1O_2=O_1O_2O_2=O_1O_2$. Multiplying (1) on the right,

$$QO_1=O_1-O_1-O_2O_1+O_1O_2-0=0,$$
$$QO_2=O_2-O_1O_2-O_2+O_1O_2-0=0,$$
$$QW=W-0-0+0-W^2=0,$$

and on the left,

$$O_1Q=O_1-O_1-O_1O_2+O_1O_2-0=0,$$
$$O_2Q=O_2-O_2O_1-O_2+O_1O_2-0=0,$$
$$WQ=W-0-0+0-W^2=0 .$$

These relations fix what $Q$ leaves unchanged. For a ring element $x$, suppose $Qx=x$. Then $O_1x=O_1Qx=0$, and in the same way $O_2x=0$ and $Wx=0$. Conversely, if these three products vanish, (1) gives $Qx=x-0-0+O_1(O_2x)-0=x$. Hence

$$Qx=x\iff O_1x=0,\;O_2x=0,\;Wx=0. \tag{2}$$

The choice $x=Q$ meets the right side of (2), so $Q^2=Q$.

For the pair projector, expand one factor at a time and commute the occupied projector to the side on which $Q$ stands:

$$P_1P_2=O_1P_2+V_1O_2+W=O_1P_2+O_2V_1+W,$$
$$P_1P_2=P_1O_2+O_1V_2+W=P_1O_2+V_2O_1+W .$$

Each term of the first line begins with $O_1$, $O_2$ or $W$, so $QP_1P_2=0$. Each term of the second ends with one of them, so $P_1P_2Q=0$.

The resolved form follows by expansion alone:

$$1-P_1P_2-O_1(1-P_2)-(1-P_1)O_2$$
$$=1-(O_1O_2+O_1V_2+V_1O_2+W)-O_1+O_1O_2+O_1V_2-O_2+O_1O_2+V_1O_2 ,$$

which collapses to the right side of (1). A second form uses the complements $C_i=1-P_i$. Since $1-O_i=V_i+C_i$, equation (1) reads $Q=(V_1+C_1)(V_2+C_2)-V_1V_2$, that is

$$Q=V_1C_2+C_1V_2+C_1C_2. \tag{3}$$

## The role of orthogonality

The cross terms on the way to (1) are removed by orthogonality: $O_1V_1=0$ gives $O_1W=0$, while $O_2V_2=0$ together with $V_1V_2=V_2V_1$ gives $O_2W=0$ and hence $O_1O_2W=0$. An example shows what can fail when $O_1V_1=0$ is dropped. In the ring $\mathbb{Z}$ take $O_1=V_1=1$, $O_2=0$, $V_2=1$, which counts the one orbital of electron 1 as both occupied and virtual. The four elements are commuting idempotents and $O_2V_2=0$, but $O_1V_1=1$. Then $P_1=2$ is not idempotent and $Q=0\cdot1\cdot0=0$, whereas the resolved form gives $1-2-0-0=-1$. Idempotency of $Q$ and $QP_1P_2=0$ survive here, and the equality with the resolved form is lost. This example is plain arithmetic and does not appear in the Lean code.

## Formal development

```lean
import Mathlib

namespace F12Projector
```

The model is one structure over an arbitrary ring `R`.

```lean
/-- Occupied (`O`) and virtual (`V`) orbital projectors for electrons 1 and 2: idempotents,
mutually orthogonal for the same electron and commuting between the two electrons. -/
structure F12Projectors (R : Type*) [Ring R] where
  O1 : R
  O2 : R
  V1 : R
  V2 : R
  idem_O1 : O1 * O1 = O1
  idem_O2 : O2 * O2 = O2
  idem_V1 : V1 * V1 = V1
  idem_V2 : V2 * V2 = V2
  orth1 : O1 * V1 = 0
  orth1' : V1 * O1 = 0
  orth2 : O2 * V2 = 0
  orth2' : V2 * O2 = 0
  comm_OO : O2 * O1 = O1 * O2
  comm_OV : V2 * O1 = O1 * V2
  comm_VO : O2 * V1 = V1 * O2
  comm_VV : V2 * V1 = V1 * V2
```

The fields `O1`, `O2`, `V1`, `V2` are $O_1,O_2,V_1,V_2$, and the remaining twelve fields are the assumed relations. Commutation of $O_i$ with $V_i$ has no field of its own, since `orth1` with `orth1'` and `orth2` with `orth2'` say that both orders of the product vanish; this is equivalent to commutation together with $O_iV_i=0$. In the physical case `R` is a ring of operators on the tensor product of two one-electron spaces, without antisymmetrisation, with $O_1=O\otimes1$ and $O_2=1\otimes O$ built from a one-electron projector $O$, and likewise for the virtual projector. The tensor structure is replaced by the four `comm_` hypotheses, which are assumed and not derived. No dimension enters. The structure has no adjoint, so "projector" means idempotent and self-adjointness of $Q$ is not stated. It also has no exchange symmetry between the electrons, no spin, no correlation factor and no integrals.

```lean
variable {R : Type*} [Ring R] (F : F12Projectors R)

/-- Orbital-basis projector for electron 1: occupied plus virtual. -/
def F12Projectors.P1 : R := F.O1 + F.V1

/-- Orbital-basis projector for electron 2: occupied plus virtual. -/
def F12Projectors.P2 : R := F.O2 + F.V2

/-- The strong-orthogonality projector `Q = (1 - O1)(1 - O2)(1 - V1 V2)`. -/
def F12Projectors.Q : R := (1 - F.O1) * (1 - F.O2) * (1 - F.V1 * F.V2)
```

The three definitions are $P_1$, $P_2$ and $Q$, with the order of factors as in the claim; $W$ has no name and appears as `F.V1 * F.V2`.

```lean
/-- The orbital-basis projectors `P1` and `P2` are idempotent. -/
theorem P_idem : F.P1 * F.P1 = F.P1 ∧ F.P2 * F.P2 = F.P2 := by
  constructor
  · simp only [F12Projectors.P1, mul_add, add_mul, F.idem_O1, F.idem_V1, F.orth1, F.orth1',
      add_zero, zero_add]
  · simp only [F12Projectors.P2, mul_add, add_mul, F.idem_O2, F.idem_V2, F.orth2, F.orth2',
      add_zero, zero_add]
```

`P_idem` distributes the product and inserts idempotency and orthogonality, as in the first line of the derivation. It justifies calling $P_i$ a projector, and the later proofs do not use it.

```lean
/-- The virtual-pair projector `V1 V2` is annihilated from both sides by `O1` and by `O2`. -/
theorem occ_virt_pair :
    F.O1 * (F.V1 * F.V2) = 0 ∧ F.O2 * (F.V1 * F.V2) = 0 ∧
      F.V1 * F.V2 * F.O1 = 0 ∧ F.V1 * F.V2 * F.O2 = 0 := by
  refine ⟨?_, ?_, ?_, ?_⟩
  · rw [← mul_assoc, F.orth1, zero_mul]
  · rw [← F.comm_VV, ← mul_assoc, F.orth2, zero_mul]
  · rw [← F.comm_VV, mul_assoc, F.orth1', mul_zero]
  · rw [mul_assoc, F.orth2', mul_zero]
```

The four lines of `occ_virt_pair` are the four products of $O_1$ or $O_2$ with $W$. Each regroups the product so that an orthogonal pair stands together, and the second and third first swap $V_1$ and $V_2$ by `F.comm_VV`.

```lean
/-- Expanded form of the projector: `Q = 1 - O1 - O2 + O1 O2 - V1 V2`. -/
theorem Q_expand : F.Q = 1 - F.O1 - F.O2 + F.O1 * F.O2 - F.V1 * F.V2 := by
  obtain ⟨h1, h2, -, -⟩ := occ_virt_pair F
  -- all cross terms between occupied projectors and the virtual pair vanish
  have h : F.Q = 1 - F.O1 - F.O2 + F.O1 * F.O2 - F.V1 * F.V2 + F.O1 * (F.V1 * F.V2)
      + F.O2 * (F.V1 * F.V2) - F.O1 * (F.O2 * (F.V1 * F.V2)) := by
    unfold F12Projectors.Q
    noncomm_ring
  rw [h, h1, h2]
  simp only [mul_zero, add_zero, sub_zero]
```

`Q_expand` is equation (1). The eight-term expansion `h` holds in any ring and is checked by `noncomm_ring`, which normalises products without commuting factors. Rewriting with `h1` and `h2` then removes the three cross terms.

```lean
/-- `Q` annihilates `O1`, `O2` and `V1 V2` from the left and from the right. -/
theorem Q_annihilates :
    (F.Q * F.O1 = 0 ∧ F.Q * F.O2 = 0 ∧ F.Q * (F.V1 * F.V2) = 0) ∧
      (F.O1 * F.Q = 0 ∧ F.O2 * F.Q = 0 ∧ F.V1 * F.V2 * F.Q = 0) := by
  obtain ⟨h1, h2, h3, h4⟩ := occ_virt_pair F
  -- products with the occupied pair `O1 O2`
  have a1 : F.O1 * (F.O1 * F.O2) = F.O1 * F.O2 := by rw [← mul_assoc, F.idem_O1]
  have a2 : F.O1 * F.O2 * F.O2 = F.O1 * F.O2 := by rw [mul_assoc, F.idem_O2]
  have a3 : F.O1 * F.O2 * F.O1 = F.O1 * F.O2 := by rw [mul_assoc, F.comm_OO, a1]
  have a4 : F.O2 * (F.O1 * F.O2) = F.O1 * F.O2 := by rw [← mul_assoc, F.comm_OO, a2]
  have a5 : F.O1 * F.O2 * (F.V1 * F.V2) = 0 := by rw [mul_assoc, h2, mul_zero]
  have a6 : F.V1 * F.V2 * (F.O1 * F.O2) = 0 := by rw [← mul_assoc, h3, zero_mul]
  -- the virtual pair is idempotent
  have a7 : F.V1 * F.V2 * (F.V1 * F.V2) = F.V1 * F.V2 := by
    calc F.V1 * F.V2 * (F.V1 * F.V2) = F.V1 * (F.V2 * F.V1) * F.V2 := by noncomm_ring
      _ = (F.V1 * F.V1) * (F.V2 * F.V2) := by rw [F.comm_VV]; noncomm_ring
      _ = F.V1 * F.V2 := by rw [F.idem_V1, F.idem_V2]
  rw [Q_expand]
  refine ⟨⟨?_, ?_, ?_⟩, ?_, ?_, ?_⟩
  · rw [sub_mul, add_mul, sub_mul, sub_mul, one_mul, a3, h3, F.idem_O1, F.comm_OO]; abel
  · rw [sub_mul, add_mul, sub_mul, sub_mul, one_mul, a2, h4, F.idem_O2]; abel
  · rw [sub_mul, add_mul, sub_mul, sub_mul, one_mul, a5, a7, h1, h2]; abel
  · rw [mul_sub, mul_add, mul_sub, mul_sub, mul_one, a1, h1, F.idem_O1]; abel
  · rw [mul_sub, mul_add, mul_sub, mul_sub, mul_one, a4, h2, F.idem_O2, F.comm_OO]; abel
  · rw [mul_sub, mul_add, mul_sub, mul_sub, mul_one, a6, a7, h3, h4]; abel
```

The first triple in `Q_annihilates` is $QO_1=QO_2=QW=0$ and the second is $O_1Q=O_2Q=WQ=0$. The facts `a1` to `a4` state that $O_1O_2$ absorbs $O_1$ and $O_2$ on either side, `a5` and `a6` that it annihilates $W$, and `a7` that $W^2=W$. Each of the six goals distributes over (1), substitutes these products, and leaves a cancellation of terms to `abel`.

```lean
/-- `Q` leaves `x` unchanged exactly when `O1`, `O2` and `V1 V2` all annihilate `x`. -/
theorem Q_fixes_iff (x : R) :
    F.Q * x = x ↔ F.O1 * x = 0 ∧ F.O2 * x = 0 ∧ F.V1 * F.V2 * x = 0 := by
  obtain ⟨-, h1, h2, h3⟩ := Q_annihilates F
  constructor
  · intro h
    refine ⟨?_, ?_, ?_⟩
    · rw [← h, ← mul_assoc, h1, zero_mul]
    · rw [← h, ← mul_assoc, h2, zero_mul]
    · rw [← h, ← mul_assoc, h3, zero_mul]
  · rintro ⟨g1, g2, g3⟩
    rw [Q_expand, sub_mul, add_mul, sub_mul, sub_mul, one_mul, g3, mul_assoc, g1, g2]
    simp only [mul_zero, add_zero, sub_zero]
```

`Q_fixes_iff` is (2). The conditions $O_1x=O_2x=0$ are the algebraic form of strong orthogonality to the occupied space, and $Wx=0$ says that $x$ has no virtual-pair component. Here `x` is an element of the ring, an operator and not a pair function. The forward direction replaces `x` by `F.Q * x` and regroups; the backward direction distributes over (1).

```lean
/-- The projector `Q` is idempotent, annihilates the orbital-pair projector `P1 P2` from both
sides, and equals `1 - P1 P2 - O1 (1 - P2) - (1 - P1) O2`. -/
theorem strong_orthogonality_projector :
    F.Q * F.Q = F.Q ∧ F.Q * (F.P1 * F.P2) = 0 ∧ F.P1 * F.P2 * F.Q = 0 ∧
      F.Q = 1 - F.P1 * F.P2 - F.O1 * (1 - F.P2) - (1 - F.P1) * F.O2 := by
  obtain ⟨⟨l1, l2, l3⟩, r1, r2, r3⟩ := Q_annihilates F
  refine ⟨(Q_fixes_iff F F.Q).2 ⟨r1, r2, r3⟩, ?_, ?_, ?_⟩
  · -- `P1 P2 = O1 P2 + O2 V1 + V1 V2`, each term killed from the left
    have h : F.P1 * F.P2 = F.O1 * F.P2 + F.O2 * F.V1 + F.V1 * F.V2 := by
      rw [F.comm_VO]
      unfold F12Projectors.P1 F12Projectors.P2
      noncomm_ring
    rw [h, mul_add, mul_add, l3, ← mul_assoc, ← mul_assoc, l1, l2]
    simp only [zero_mul, add_zero]
  · -- `P1 P2 = P1 O2 + V2 O1 + V1 V2`, each term killed from the right
    have h : F.P1 * F.P2 = F.P1 * F.O2 + F.V2 * F.O1 + F.V1 * F.V2 := by
      rw [F.comm_OV]
      unfold F12Projectors.P1 F12Projectors.P2
      noncomm_ring
    rw [h, add_mul, add_mul, r3, mul_assoc, mul_assoc, r1, r2]
    simp only [mul_zero, add_zero]
  · rw [Q_expand]
    unfold F12Projectors.P1 F12Projectors.P2
    noncomm_ring
```

The main theorem has four parts, which read $Q^2=Q$, $\;Q(P_1P_2)=0$, $\;P_1P_2Q=0$ and the resolved form. The first part is `Q_fixes_iff` applied to `F.Q`, supplied with `r1`, `r2`, `r3`. The second and third establish the two splittings of $P_1P_2$, using `F.comm_VO` and `F.comm_OV` respectively, and then remove the terms one by one. The fourth reduces to (1) by `noncomm_ring`, with no further use of the hypotheses.

```lean
/-- With the complements `1 - P1` and `1 - P2` of the orbital basis, `Q` is the sum of the
virtual-complement, complement-virtual and complement-complement pair terms. -/
theorem Q_complement_form :
    F.Q = F.V1 * (1 - F.P2) + (1 - F.P1) * F.V2 + (1 - F.P1) * (1 - F.P2) := by
  rw [Q_expand]
  unfold F12Projectors.P1 F12Projectors.P2
  noncomm_ring
```

`Q_complement_form` is (3), with $C_i$ written out as `1 - F.P1` and `1 - F.P2`. It shows which pair spaces the projected function $Qf_{12}|ij\rangle$ can occupy: at least one electron outside the orbital basis and neither in an occupied orbital. The complements are exact, which corresponds to a complete complementary auxiliary basis. A finite auxiliary set replaces $C_i$ by a smaller projector, and the error of that replacement is not treated.

```lean
/-- Three orbitals per electron (0 occupied, 1 virtual, 2 outside the orbital basis), with the
projectors given by their diagonal entries on the nine orbital pairs. -/
def threeOrbitals : F12Projectors (Fin 3 × Fin 3 → ℤ) where
  O1 := fun p => if p.1 = 0 then 1 else 0
  O2 := fun p => if p.2 = 0 then 1 else 0
  V1 := fun p => if p.1 = 1 then 1 else 0
  V2 := fun p => if p.2 = 1 then 1 else 0
  idem_O1 := by decide
  idem_O2 := by decide
  idem_V1 := by decide
  idem_V2 := by decide
  orth1 := by decide
  orth1' := by decide
  orth2 := by decide
  orth2' := by decide
  comm_OO := mul_comm _ _
  comm_OV := mul_comm _ _
  comm_VO := mul_comm _ _
  comm_VV := mul_comm _ _
```

A concrete instance has three orbitals per electron, labelled as in `Fin 3`: orbital $0$ is occupied, orbital $1$ is virtual, and orbital $2$ lies outside the orbital basis. All four projectors are diagonal on the nine pairs $p=(p_1,p_2)$, where $p_i$ is the orbital of electron $i$, so each is stored as its list of diagonal entries, a function `Fin 3 × Fin 3 → ℤ` with pointwise multiplication. This ring is commutative, so the `comm_` fields are `mul_comm`, and the other relations are checked entry by entry with `decide`.

```lean
/-- In the three-orbital model `Q` selects the pairs (1,2), (2,1) and (2,2); the pair
projectors `O1 O2` and `V1 V2` are nonzero, and `Q` differs from `1 - P1 P2`. -/
theorem threeOrbitals_witness :
    threeOrbitals.Q = (fun p => if p = (1, 2) ∨ p = (2, 1) ∨ p = (2, 2) then 1 else 0) ∧
      threeOrbitals.O1 * threeOrbitals.O2 ≠ 0 ∧ threeOrbitals.V1 * threeOrbitals.V2 ≠ 0 ∧
      threeOrbitals.Q ≠ 1 - threeOrbitals.P1 * threeOrbitals.P2 := by
  refine ⟨?_, ?_, ?_, ?_⟩ <;> decide

end F12Projector
```

In this model $Q$ has entry $1$ on the pairs $(1,2)$, $(2,1)$ and $(2,2)$ and entry $0$ elsewhere, one pair for each term $V_1C_2$, $C_1V_2$, $C_1C_2$ of (3). The products $O_1O_2$ and $V_1V_2$ are nonzero, and $Q\neq1-P_1P_2$. The difference sits on the pairs $(0,2)$ and $(2,0)$, which $1-P_1P_2$ keeps and which the terms $O_1(1-P_2)$ and $(1-P_1)O_2$ remove.

```lean
#print axioms F12Projector.P_idem
#print axioms F12Projector.strong_orthogonality_projector
#print axioms F12Projector.Q_complement_form
```

```
'F12Projector.P_idem' depends on axioms: [propext]
'F12Projector.strong_orthogonality_projector' depends on axioms: [propext]
'F12Projector.Q_complement_form' depends on axioms: [propext]
```
